import Mathlib

/-!
# Signal-to-noise ratio of one exposure and of two combined exposures

A pixel measures a constant light flux. In each exposure it collects a Poisson-distributed number of photoelectrons, and readout adds an independent zero-mean error of standard deviation p, the read noise in electrons. Exposures are independent and unsaturated, without dark current or background. A mean signal of x electrons then has the signal-to-noise ratio S(x) = x/√(x + p²).

Two exposures of one flux give unbiased flux estimates with variances v1 and v2. Their weighted mean, with weights x and 1 − x, has variance x²·v1 + (1 − x)²·v2; here x is the first estimate's weight, not a signal. If the two exposures have mean signals a and b in electrons, inverse-variance weighting gives the squared signal-to-noise ratio S(a)² + S(b)². All derivatives are with respect to x. Signals, variances and read noise are positive.
-/

open Real

namespace SignalToNoiseRatioOfOne

/-- The derivative of the signal-to-noise ratio x/√(x + p²) of one exposure with respect to its mean signal x is (x + 2p²)/[2(x + p²)^(3/2)]. -/
theorem snr_derivative_with_respect_to_signal (x p : ℝ) (hx : 0 < x) (hp : 0 < p) :
    deriv (fun x ↦ x / √(x + p ^ 2)) x = (x + 2 * p ^ 2) / (2 * (√(x + p ^ 2)) ^ 3) := by
  have hder : HasDerivAt (fun x ↦ x / √(x + p ^ 2)) _ x :=
    (hasDerivAt_id' _).fun_div (((hasDerivAt_id' _).add_const (p ^ 2)).sqrt (by positivity)) (by positivity)
  rw [hder.deriv]
  field_simp
  rw [Real.sq_sqrt (by positivity)]
  ring

/-- The variance of the weighted mean of two independent flux estimates has zero derivative with respect to the weight x at the inverse-variance weight x = (1/v1)/(1/v1 + 1/v2). -/
theorem variance_stationary_at_inverse_variance_weight (v1 v2 : ℝ) (hv1 : 0 < v1) (hv2 : 0 < v2) :
    deriv (fun x ↦ x ^ 2 * v1 + (1 - x) ^ 2 * v2) (1 / v1 / (1 / v1 + 1 / v2)) = 0 := by
  have hder : HasDerivAt (fun x ↦ x ^ 2 * v1 + (1 - x) ^ 2 * v2) _ (1 / v1 / (1 / v1 + 1 / v2)) :=
    (((hasDerivAt_id' _).fun_pow 2).mul_const v1).fun_add ((((hasDerivAt_id' _).const_sub 1).fun_pow 2).mul_const v2)
  rw [hder.deriv]
  field_simp
  ring

/-- With inverse-variance weights, the weighted mean of two independent flux estimates has the variance 1/(1/v1 + 1/v2). -/
theorem variance_of_inverse_variance_weighted_mean (v1 v2 : ℝ) (hv1 : 0 < v1) (hv2 : 0 < v2) :
    (1 / v1 / (1 / v1 + 1 / v2)) ^ 2 * v1 + (1 - 1 / v1 / (1 / v1 + 1 / v2)) ^ 2 * v2 = 1 / (1 / v1 + 1 / v2) := by
  field_simp
  ring

/-- The squared signal-to-noise ratio of one exposure with mean signal a + b, minus the squared ratios of two exposures with mean signals a and b, equals a·b·p²(a + b + 2p²)/[(a + p²)(b + p²)(a + b + p²)]. -/
theorem squared_snr_of_total_signal_minus_combined_exposures (a b p : ℝ) (ha : 0 < a) (hb : 0 < b) (hp : 0 < p) :
    (a + b) ^ 2 / (a + b + p ^ 2) - a ^ 2 / (a + p ^ 2) - b ^ 2 / (b + p ^ 2) = a * b * p ^ 2 * (a + b + 2 * p ^ 2) / ((a + p ^ 2) * (b + p ^ 2) * (a + b + p ^ 2)) := by
  field_simp
  ring

end SignalToNoiseRatioOfOne
